import Mathlib

/-!
# Flow remaining after the loss of one of two parallel exhaust fans

Two identical parallel fans exhaust constant-density air from an enclosure through ducts with pressure loss Rs·Q² at volume flow Q. A fan carrying flow q maintains suction ps − bs·q², where ps is the shut-off suction. The steady flows are Q₂ = √(ps/(Rs+bs/4)) with two fans and Q₁ = √(ps/(Rs+bs)) with one, the failed fan being isolated by a tight damper. Write xs = Rs/bs and r = Q₁/Q₂. The two-fan suction divided by ps is s = Rs/(Rs+bs/4). If the damper stays open, with backflow λ times the duct flow, the squared ratio of duct flow to Q₂ is (xs+1/4)/(xs+(1+λ)²).

A gas is released at constant volume flow Gs into the perfectly mixed enclosure of volume Vs; ts is the time since the failure, at which the exhaust flow steps from Ws = Q₂ to Qs = Q₁.
-/

open Real

namespace FlowRemainingAfterTheLossOf

/-- The squared fraction of the flow that remains with one fan, r² = (xs + 1/4)/(xs + 1), equals 1 − 3/(4(1 + xs)). -/
theorem squared_flow_ratio_eq_one_sub (xs : ℝ) (hxs : 0 < xs) :
    (xs + 1 / 4) / (xs + 1) = 1 - 3 / (4 * (1 + xs)) := by
  field_simp
  ring

/-- For xs > 0, the derivative of the squared flow ratio r² with respect to xs is 3/(4(1 + xs)²). -/
theorem deriv_squared_flow_ratio (xs : ℝ) (hxs : 0 < xs) :
    deriv (fun xs ↦ (xs + 1 / 4) / (xs + 1)) xs = 3 / (4 * (1 + xs) ^ 2) := by
  have hder : HasDerivAt (fun xs ↦ (xs + 1 / 4) / (xs + 1)) _ xs :=
    ((hasDerivAt_id' _).add_const (1 / 4)).fun_div ((hasDerivAt_id' _).add_const 1) (by positivity)
  rw [hder.deriv]
  field_simp
  ring

/-- The ratio xs of system resistance to fan coefficient is recovered from the squared flow ratio as (4r² − 1)/(4(1 − r²)). -/
theorem resistance_ratio_from_flow_ratio (xs : ℝ) (hxs : 0 < xs) (hne : 4 * (1 - (xs + 1 / 4) / (xs + 1)) ≠ 0) :
    (4 * (xs + 1 / 4) / (xs + 1) - 1) / (4 * (1 - (xs + 1 / 4) / (xs + 1))) = xs := by
  field_simp
  ring

/-- The system resistance Rs is recovered from the relative two-fan suction s as (bs/4)·s/(1 − s). -/
theorem resistance_from_two_fan_suction (bs Rs : ℝ) (hbs : 0 < bs) (hRs : 0 < Rs) (hne : 1 - Rs / (Rs + bs / 4) ≠ 0) :
    bs / 4 * (Rs / (Rs + bs / 4)) / (1 - Rs / (Rs + bs / 4)) = Rs := by
  grind

/-- With s the relative two-fan suction, 1/(4 − 3s) equals the squared flow ratio r² = (Rs + bs/4)/(Rs + bs). -/
theorem squared_flow_ratio_from_two_fan_suction (bs Rs : ℝ) (hbs : 0 < bs) (hRs : 0 < Rs) (hne : 4 - 3 * Rs / (Rs + bs / 4) ≠ 0) :
    1 / (4 - 3 * Rs / (Rs + bs / 4)) = (Rs + bs / 4) / (Rs + bs) := by
  grind

/-- The inverse square of the one-fan flow, (Rs + bs)/ps, equals that of the two-fan flow, (Rs + bs/4)/ps, plus 3·bs/(4·ps), a term independent of the system resistance. -/
theorem inverse_square_flows_differ_by_fan_constant (ps bs Rs : ℝ) (hps : 0 < ps) (hbs : 0 < bs) (hRs : 0 < Rs) :
    (Rs + bs) / ps = (Rs + bs / 4) / ps + 3 * bs / (4 * ps) := by
  ring

/-- With the damper open and the backflow ratio λ = √(1 + 3·xs) − 1, the squared ratio of the duct flow to the two-fan flow is 1/4. -/
theorem open_damper_squared_flow_ratio_eq_quarter (xs : ℝ) (hxs : 0 < xs) (hne : xs + (1 + (√(1 + 3 * xs) - 1)) ^ 2 ≠ 0) :
    (xs + 1 / 4) / (xs + (1 + (√(1 + 3 * xs) - 1)) ^ 2) = 1 / 4 := by
  grind

/-- The mole fraction of the released gas, y = Gs/Qs − (Gs/Qs − Gs/Ws)·exp(−ts·Qs/Vs), satisfies the enclosure's balance Vs·dy/dts = Gs − Qs·y for ts > 0. -/
theorem mole_fraction_transient_satisfies_balance (Qs Gs Vs ts Ws : ℝ) (hQs : 0 < Qs) (hGs : 0 < Gs) (hVs : 0 < Vs) (hts : 0 < ts)
    (hWs : 0 < Ws) :
    Vs * deriv (fun ts ↦ Gs / Qs - (Gs / Qs - Gs / Ws) * exp ((-ts) * Qs / Vs)) ts = Gs - Qs * (Gs / Qs - (Gs / Qs - Gs / Ws) * exp ((-ts) * Qs / Vs)) := by
  have hder : HasDerivAt (fun ts ↦ Gs / Qs - (Gs / Qs - Gs / Ws) * exp ((-ts) * Qs / Vs)) _ ts :=
    ((((hasDerivAt_id' _).fun_neg.mul_const Qs).div_const Vs).exp.const_mul (Gs / Qs - Gs / Ws)).const_sub (Gs / Qs)
  rw [hder.deriv]
  field_simp
  ring

end FlowRemainingAfterTheLossOf
